import Mathlib

/-!
# Poole–Frenkel emission averaged over all directions

An electron of charge −Q leaves a trap that has charge +Q when empty, in a uniform medium of permittivity ep and a uniform field of magnitude Fs. It escapes thermally along straight rays; r is the distance from the trap and u the cosine of the angle to the electric force. The trap depth is W. The barrier is W − D√u in the forward hemisphere, where D = √(Q³Fs/(π ep)) is the largest lowering, and W in the backward one. The rate prefactor is the same in all directions and independent of field and temperature, as are W and ep. With b = 1/(kT) and g = D b, Aen is the emission rate summed over all directions divided by its zero-field value, and dA is the derivative of Aen with respect to g.
-/

open Real

namespace PooleFrenkelEmissionAveragedOverAll

/-- Along a forward ray, the derivative of the electron's potential energy with respect to distance is the Coulomb attraction minus the component of the applied force along the ray. -/
theorem radial_derivative_of_electron_potential_energy (r u Q ep Fs : ℝ) (hr : 0 < r) (hu : 0 < u) (hQ : 0 < Q) (hep : 0 < ep) (hFs : 0 < Fs) :
    deriv (fun r ↦ (-Q ^ 2) / (4 * π * ep * r) - Q * Fs * u * r) r = Q ^ 2 / (4 * π * ep * r ^ 2) - Q * Fs * u := by
  have hder : HasDerivAt (fun r ↦ (-Q ^ 2) / (4 * π * ep * r) - Q * Fs * u * r) _ r :=
    ((hasDerivAt_const _ (-Q ^ 2)).fun_div ((hasDerivAt_id' _).const_mul (4 * π * ep)) (by positivity)).fun_sub ((hasDerivAt_id' _).const_mul (Q * Fs * u))
  rw [hder.deriv]
  field_simp
  ring

/-- For g > 0, the derivative of the direction-averaged enhancement 1/2 + [1 + (g − 1)eᵍ]/g² with respect to g is {[(g − 1)² + 1]eᵍ − 2}/g³. -/
theorem derivative_of_emission_enhancement (g dA : ℝ) (hg : 0 < g) (edA : dA = (((g - 1) ^ 2 + 1) * exp g - 2) / g ^ 3) :
    deriv (fun g ↦ 1 / 2 + (1 + (g - 1) * exp g) / g ^ 2) g = dA := by
  subst edA
  have hder : HasDerivAt (fun g ↦ 1 / 2 + (1 + (g - 1) * exp g) / g ^ 2) _ g :=
    (((((hasDerivAt_id' _).sub_const 1).fun_mul (hasDerivAt_id' _).exp).const_add 1).fun_div ((hasDerivAt_id' _).fun_pow 2) (by positivity)).const_add (1 / 2)
  rw [hder.deriv]
  field_simp
  ring

/-- The direction-averaged enhancement minus its derivative with respect to g equals 1/2 + 1/g² + 2/g³ + (g − 2)eᵍ/g³. -/
theorem enhancement_minus_its_derivative (g Aen dA : ℝ) (hg : 0 < g) (eAen : Aen = 1 / 2 + (1 + (g - 1) * exp g) / g ^ 2)
    (edA : dA = (((g - 1) ^ 2 + 1) * exp g - 2) / g ^ 3) :
    Aen - dA = 1 / 2 + 1 / g ^ 2 + 2 / g ^ 3 + (g - 2) * exp g / g ^ 3 := by
  subst edA eAen
  field_simp
  ring

/-- The apparent activation energy, minus the derivative of the logarithm of the emission rate with respect to 1/(kT), is the trap depth minus the largest barrier lowering times dA/Aen. -/
theorem apparent_activation_energy_at_constant_field (b D W : ℝ) (hb : 0 < b) (hD : 0 < D) (hW : 0 < W)
    (hne : 1 / 2 + (1 + (D * b - 1) * exp (D * b)) / (D * b) ^ 2 ≠ 0) :
    -deriv (fun b ↦ (-W) * b + log (1 / 2 + (1 + (D * b - 1) * exp (D * b)) / (D * b) ^ 2)) b = W - D * ((((D * b - 1) ^ 2 + 1) * exp (D * b) - 2) / (D * b) ^ 3 / (1 / 2 + (1 + (D * b - 1) * exp (D * b)) / (D * b) ^ 2)) := by
  have hder : HasDerivAt (fun b ↦ (-W) * b + log (1 / 2 + (1 + (D * b - 1) * exp (D * b)) / (D * b) ^ 2)) _ b :=
    ((hasDerivAt_id' _).const_mul (-W)).fun_add ((((((((hasDerivAt_id' _).const_mul D).sub_const 1).fun_mul ((hasDerivAt_id' _).const_mul D).exp).const_add 1).fun_div (((hasDerivAt_id' _).const_mul D).fun_pow 2) (by positivity)).const_add (1 / 2)).log hne)
  rw [hder.deriv]
  field_simp
  ring

end PooleFrenkelEmissionAveragedOverAll
